import Mathlib

/-!
# Threshold shift of an aged transistor as a Poisson sum of exponential steps

The threshold shift S of an aged transistor is a sum of steps, one per charged defect. The defect count is Poisson with mean nu; the steps are exponential with mean hh, independent of each other and of the count. For hh·s < 1, one step has moment generating function M(s) = 1/(1−hh·s), and S has cumulant generating function K(s) = ln⟨exp(s·S)⟩ = nu·(M(s)−1). The standard deviation of S is hh·√(2·nu), its skewness 3/√(2·nu) and its excess kurtosis 6/nu. These expressions are taken as given; the theorems check algebra and calculus steps.

Put Y = S/hh and lam = 1/√(2·nu). The standardised shift is Z = lam·(Y−nu), and W = √2·(√Y−√nu). The symbols y and w are values of Y and W; t is the generating-function argument for Z or Y, as the comments specify.
-/

open Real

namespace ThresholdShiftOfAnAgedTransistor

/-- For s > 0 with hh·s ≠ 1, the expression nu·(M(s) − 1) for the cumulant generating function of the shift equals nu·hh·s/(1 − hh·s). -/
theorem cumulant_generating_function_closed_form (s nu hh : ℝ) (hs : 0 < s) (hnu : 0 < nu) (hhh : 0 < hh) (hne : 1 - hh * s ≠ 0) :
    nu * (1 / (1 - hh * s) - 1) = nu * hh * s / (1 - hh * s) := by
  field_simp
  ring

/-- The derivative of K(s) = nu·hh·s/(1 − hh·s) with respect to s at s = 0, which is the mean shift, equals nu·hh. -/
theorem first_cumulant_eq_mean_count_times_mean_step (nu hh : ℝ) (hnu : 0 < nu) (hhh : 0 < hh) (hne : 1 - hh * 0 ≠ 0) :
    deriv (fun s ↦ nu * hh * s / (1 - hh * s)) 0 = nu * hh := by
  have hder : HasDerivAt (fun s ↦ nu * hh * s / (1 - hh * s)) _ 0 :=
    ((hasDerivAt_id' _).const_mul (nu * hh)).fun_div (((hasDerivAt_id' _).const_mul hh).const_sub 1) (by positivity)
  rw [hder.deriv]
  ring

/-- For t > 0 with lam·t ≠ 1, the expression nu·lam·t/(1 − lam·t) − nu·lam·t for the cumulant generating function of Z equals t²/(2·(1 − lam·t)). Here lam is written out as 1/√(2·nu). -/
theorem standardised_cumulant_generating_function_closed_form (nu t : ℝ) (hnu : 0 < nu) (ht : 0 < t) (hne : 1 - t / √(2 * nu) ≠ 0)
    (hne1 : 2 * (1 - t / √(2 * nu)) ≠ 0) :
    nu * (t / √(2 * nu)) / (1 - t / √(2 * nu)) - nu * t / √(2 * nu) = t ^ 2 / (2 * (1 - t / √(2 * nu))) := by
  grind

/-- For a level y > 0, the expression nu·t/(1 − t) for the cumulant generating function of Y has derivative y with respect to t at t = 1 − √(nu/y). The exponent nu·t/(1 − t) − t·y of the Markov tail bound is thus stationary there. -/
theorem tail_bound_exponent_stationary_point (y nu : ℝ) (hy : 0 < y) (hnu : 0 < nu) (hne : 1 - (1 - √(nu / y)) ≠ 0) :
    deriv (fun t ↦ nu * t / (1 - t)) (1 - √(nu / y)) = y := by
  have hder : HasDerivAt (fun t ↦ nu * t / (1 - t)) _ (1 - √(nu / y)) :=
    ((hasDerivAt_id' _).const_mul nu).fun_div ((hasDerivAt_id' _).const_sub 1) (by positivity)
  rw [hder.deriv]
  grind

/-- The standardised shift lam·(Y − nu), written with Y = nu·(1 + lam·w)² and nu = 1/(2·lam²), equals w + lam·w²/2. -/
theorem standardised_shift_quadratic_in_w (lam w : ℝ) (hlam : 0 < lam) :
    lam * ((1 + lam * w) ^ 2 - 1) / (2 * lam ^ 2) = w + lam * w ^ 2 / 2 := by
  field_simp
  ring

/-- Four thirds of the square of the skewness 3/√(2·nu) equals the excess kurtosis 6/nu. -/
theorem excess_kurtosis_eq_four_thirds_skewness_squared (nu : ℝ) (hnu : 0 < nu) :
    4 / 3 * (3 / √(2 * nu)) ^ 2 = 6 / nu := by
  field_simp
  rw [Real.sq_sqrt (by positivity)]
  ring

/-- For s > 0 with hh·s ≠ 1, the expression K(s) + K(−s) equals 2·nu·hh²·s²/(1 − hh²·s²). For hh·s < 1 this sum is the cumulant generating function of the difference between the shifts of two transistors that age independently with the same nu and hh. -/
theorem pair_mismatch_cumulant_generating_function_closed_form (s nu hh : ℝ) (hs : 0 < s) (hnu : 0 < nu) (hhh : 0 < hh) (hne : 1 - hh * s ≠ 0)
    (hne1 : 1 - hh ^ 2 * s ^ 2 ≠ 0) :
    nu * hh * s / (1 - hh * s) - nu * hh * s / (1 + hh * s) = 2 * nu * hh ^ 2 * s ^ 2 / (1 - hh ^ 2 * s ^ 2) := by
  field_simp
  ring

end ThresholdShiftOfAnAgedTransistor
